import Mathlib

/-!
# Capacitance step and peaks of a gate stack in inversion

A laterally uniform gate stack on a p-type semiconductor is biased in inversion and driven by a small signal of angular frequency ω. The insulator is lossless, and there is no leakage, trap response or series resistance. Majority carriers follow without delay; the electrons of the inversion sheet are supplied through a frequency-independent conductance Gm. Cox, CD and Ci are the insulator, differential depletion and differential inversion capacitances. All capacitances and conductances are per unit area.

For Ci → ∞, the capacitance C falls with frequency in a Debye step of height D = Cox²/(Cox + CD) and relaxation time tau = (Cox + CD)/Gm. With G the parallel conductance, G/ω and −ω dC/dω then both peak at ω = 1/tau with height D/2. A finite Ci multiplies step height and relaxation time by etas = Ci/(Cox + CD + Ci).
-/

open Real

namespace CapacitanceStepAndPeaksOfA

/-- The capacitance step at finite inversion capacitance, etas·D, is lower than the limiting step D by Cox²/(Cox + CD + Ci). -/
theorem step_height_reduction_at_finite_inversion_capacitance (Cox CD Ci D etas : ℝ) (hCox : 0 < Cox) (hCD : 0 < CD) (hCi : 0 < Ci)
    (eD : D = Cox ^ 2 / (Cox + CD)) (eetas : etas = Ci / (Cox + CD + Ci)) :
    D * (1 - etas) = Cox ^ 2 / (Cox + CD + Ci) := by
  subst eetas eD
  field_simp
  ring

/-- The depletion capacitance equals the square of the insulator capacitance divided by twice the peak height D/2, minus the insulator capacitance. -/
theorem depletion_capacitance_from_peak_height (Cox CD D : ℝ) (hCox : 0 < Cox) (hCD : 0 < CD) (eD : D = Cox ^ 2 / (Cox + CD)) :
    Cox ^ 2 / (2 * (D / 2)) - Cox = CD := by
  subst eD
  field_simp
  ring

/-- The supply conductance equals the angular peak frequency 1/tau times the square of the insulator capacitance, divided by twice the peak height D/2. -/
theorem supply_conductance_from_peak_position_and_height (Cox CD Gm D tau : ℝ) (hCox : 0 < Cox) (hCD : 0 < CD) (hGm : 0 < Gm)
    (eD : D = Cox ^ 2 / (Cox + CD)) (etau : tau = (Cox + CD) / Gm) :
    1 / tau * Cox ^ 2 / (2 * (D / 2)) = Gm := by
  subst etau eD
  field_simp

end CapacitanceStepAndPeaksOfA
